import Mathlib

/-!
# Mass dispersity of a randomly protected molecular-glass resist

A molecular-glass resist consists of molecules with identical cores, each carrying s equivalent phenol sites. Every site is protected independently with the same probability x, and each protection adds the same mass. The symbol r is the mass added per protected site divided by the mass of the unprotected core. The dispersity D is the mass-weighted average molecular mass divided by the number-average molecular mass. Under these premises, D − 1 = s r² x (1 − x) / (1 + s r x)². For fixed s and r, this quantity is stationary in x at x = 1/(2 + s r). In the theorems, s, x and r are positive real numbers.
-/

open Real

namespace MassDispersityOfARandomlyProtected

/-- The derivative of D − 1 with respect to the protection probability x, at fixed s and r, is s r² (1 − (2 + s r) x) / (1 + s r x)³. -/
theorem deriv_dispersity_sub_one (s x r : ℝ) (hs : 0 < s) (hx : 0 < x) (hr : 0 < r) :
    deriv (fun x ↦ s * r ^ 2 * x * (1 - x) / (1 + s * r * x) ^ 2) x = s * r ^ 2 * (1 - (2 + s * r) * x) / (1 + s * r * x) ^ 3 := by
  have hder : HasDerivAt (fun x ↦ s * r ^ 2 * x * (1 - x) / (1 + s * r * x) ^ 2) _ x :=
    (((hasDerivAt_id' _).const_mul (s * r ^ 2)).fun_mul ((hasDerivAt_id' _).const_sub 1)).fun_div ((((hasDerivAt_id' _).const_mul (s * r)).const_add 1).fun_pow 2) (by positivity)
  rw [hder.deriv]
  field_simp
  ring

/-- At the protection probability x = 1/(2 + s r), the expression for D − 1 equals s r² / (4 (1 + s r)). -/
theorem dispersity_sub_one_at_stationary_point (s r : ℝ) (hs : 0 < s) (hr : 0 < r) :
    s * r ^ 2 * (1 / (2 + s * r)) * (1 - 1 / (2 + s * r)) / (1 + s * r * (1 / (2 + s * r))) ^ 2 = s * r ^ 2 / (4 * (1 + s * r)) := by
  field_simp
  ring

end MassDispersityOfARandomlyProtected
